import Mathlib

/-!
# Activation energy and field acceleration of oxide lifetime

The lifetime t of an SiO₂ gate oxide is taken as a single-valued function of the electric field x and the inverse temperature y = 1/(k_B T), all else held fixed. With L = ln(t/t₀) and t₀ a fixed reference time, the activation energy is ∂L/∂y at fixed x, and the field acceleration is −∂L/∂x at fixed y.

Two model lifetimes appear. In L = y(w − qx), w is the zero-field barrier and q the barrier lowering per unit field. In L = g/x + ay, a is a constant activation energy and g a constant that sets the field dependence.

For finite steps, u1 is the field difference and v1 the difference in y. The values of L at the corners are la (low field, low y), lb (high field, low y), lc (low field, high y) and ld (high field, high y).
-/

open Real

namespace ActivationEnergyAndFieldAccelerationOf

/-- For the lifetime model L = y(w − qx), the activation energy is w − qx, the zero-field barrier minus its lowering by the field. -/
theorem activation_energy_of_linear_barrier_model (x y w q : ℝ) (hx : 0 < x) (hy : 0 < y) (hw : 0 < w) (hq : 0 < q) :
    deriv (fun y ↦ y * (w - q * x)) y = w - q * x := by
  have hder : HasDerivAt (fun y ↦ y * (w - q * x)) _ y :=
    (hasDerivAt_id' _).mul_const (w - q * x)
  rw [hder.deriv]
  ring

/-- For the lifetime model L = y(w − qx), the field acceleration is qy, the barrier lowering per unit field times the inverse temperature. -/
theorem field_acceleration_of_linear_barrier_model (x y w q : ℝ) (hx : 0 < x) (hy : 0 < y) (hw : 0 < w) (hq : 0 < q) :
    -deriv (fun x ↦ y * (w - q * x)) x = q * y := by
  have hder : HasDerivAt (fun x ↦ y * (w - q * x)) _ x :=
    (((hasDerivAt_id' _).const_mul q).const_sub w).const_mul y
  rw [hder.deriv]
  ring

/-- For the lifetime model L = g/x + ay with constant activation energy a, the field acceleration is g/x², which depends on the field but not on the temperature. -/
theorem field_acceleration_of_inverse_field_model (x y a g : ℝ) (hx : 0 < x) (hy : 0 < y) (ha : 0 < a) (hg : 0 < g) :
    -deriv (fun x ↦ g / x + a * y) x = g / x ^ 2 := by
  have hder : HasDerivAt (fun x ↦ g / x + a * y) _ x :=
    ((hasDerivAt_const _ g).fun_div (hasDerivAt_id' _) (by positivity)).add_const (a * y)
  rw [hder.deriv]
  ring

/-- The change of the mean activation energy from low to high field, divided by the field difference, equals the combination ld − lc − lb + la of the corner values divided by u1·v1. -/
theorem mean_activation_energy_slope_eq_corner_combination (u1 v1 la lb lc ld : ℝ) (hu1 : 0 < u1) (hv1 : 0 < v1) :
    ((ld - lb) / v1 - (lc - la) / v1) / u1 = (ld - lc - lb + la) / (u1 * v1) := by
  ring

/-- For any four corner values of L, the change of the mean activation energy per field difference equals minus the change of the mean field acceleration per difference in inverse temperature. -/
theorem mean_activation_energy_slope_eq_neg_mean_field_acceleration_slope (u1 v1 la lb lc ld : ℝ) (hu1 : 0 < u1) (hv1 : 0 < v1) :
    ((ld - lb) / v1 - (lc - la) / v1) / u1 = (-((lc - ld) / u1 - (la - lb) / u1)) / v1 := by
  ring

end ActivationEnergyAndFieldAccelerationOf
